import Mathlib

/-!
# Charge Collection in a Photodiode with an Antiblooming Barrier

A photodiode of constant capacitance C1 collects electrons, whose number is treated as continuous. The elementary charge is q1 and the thermal energy kT is w1. A number y of collected electrons raises the electron energy in the diode by q1²·y/C1 and the top of the barrier to the drain by (1 − b1) times as much, where b1 is the constant coupling factor.

Electrons are generated at the constant rate f. With n electrons collected, they overflow the barrier at the rate g·exp(n/s), so g is the overflow rate of the empty well. The charge scale s is the number C1·w1/(b1·q1²). No electrons return from the drain, and the well is empty at time zero. The symbol usol stands for the solution for exp(−n/s) at time t.
-/

open Real

namespace ChargeCollectionInAPhotodiodeWith

/-- The fall in barrier height caused by y collected electrons, divided by the thermal energy, equals y divided by the charge scale C1·w1/(b1·q1²). -/
theorem barrier_lowering_over_thermal_energy_eq_electrons_over_charge_scale (y q1 C1 w1 b1 : ℝ) (hy : 0 < y) (hq1 : 0 < q1) (hC1 : 0 < C1) (hw1 : 0 < w1)
    (hb1 : 0 < b1) :
    (q1 ^ 2 * y / C1 - (1 - b1) * q1 ^ 2 * y / C1) / w1 = y / (C1 * w1 / (b1 * q1 ^ 2)) := by
  field_simp
  ring

/-- At any positive time t, the time derivative of g/f + (1 − g/f)·exp(−f·t/s) equals (g − f·usol)/s, where usol is the value of this expression at t. -/
theorem transient_solution_satisfies_linear_rate_equation (t f g s usol : ℝ) (ht : 0 < t) (hf : 0 < f) (hg : 0 < g) (hs : 0 < s)
    (eusol : usol = g / f + (1 - g / f) * exp ((-f) * t / s)) :
    deriv (fun t ↦ g / f + (1 - g / f) * exp ((-f) * t / s)) t = (g - f * usol) / s := by
  subst eusol
  have hder : HasDerivAt (fun t ↦ g / f + (1 - g / f) * exp ((-f) * t / s)) _ t :=
    ((((hasDerivAt_id' _).const_mul (-f)).div_const s).exp.const_mul (1 - g / f)).const_add (g / f)
  rw [hder.deriv]
  field_simp
  ring

/-- The formula −s·log(g/f + (1 − g/f)·exp(−f·t/s)) for the number of collected electrons gives zero at time zero. -/
theorem collected_electrons_zero_at_time_zero (f g s : ℝ) (hf : 0 < f) (hg : 0 < g) (hs : 0 < s) :
    (-s) * log (g / f + (1 - g / f) * exp ((-f) * 0 / s)) = 0 := by
  norm_num

end ChargeCollectionInAPhotodiodeWith
